import Mathlib

/-!
# Current crowding under the contact of a staggered thin-film transistor

In a staggered InGaZnO transistor, steady current flows in a thin sheet of uniform sheet resistance rs and width w, and passes vertically into an equipotential electrode through a constant specific contact resistance r_c. Under the source, the position x runs from the channel edge, x = 0, to the gate edge, x = a, so a is the gate overlap. No current flows beyond the gate edge. The drain current is i0, and lam = √(r_c/rs) is the transfer length, so r_c = rs·lam².

The theorems concern these profiles of sheet current, sheet potential relative to the electrode, and vertical current density:
I(x) = i0·sinh((a − x)/lam)/sinh(a/lam),
V(x) = (i0·rs·lam/w)·cosh((a − x)/lam)/sinh(a/lam),
j(x) = V(x)/r_c = i0/(w·lam)·cosh((a − x)/lam)/sinh(a/lam).

The contact resistance V(0)/i0, multiplied by w, is rs·lam·coth(a/lam). All parameters are positive, and derivatives are with respect to x.
-/

open Real

namespace CurrentCrowdingUnderTheContactOf

/-- For x > 0, the potential and current profiles satisfy Ohm's law in the sheet, dV/dx = −(rs/w)·I(x). -/
theorem sheet_potential_obeys_ohms_law (x a lam rs w i0 : ℝ) (hx : 0 < x) (ha : 0 < a) (hlam : 0 < lam) (hrs : 0 < rs)
    (hw : 0 < w) (hi0 : 0 < i0) :
    deriv (fun x ↦ i0 * rs * lam / w * cosh ((a - x) / lam) / sinh (a / lam)) x = (-rs) / w * i0 * sinh ((a - x) / lam) / sinh (a / lam) := by
  have hder : HasDerivAt (fun x ↦ i0 * rs * lam / w * cosh ((a - x) / lam) / sinh (a / lam)) _ x :=
    ((((hasDerivAt_id' _).const_sub a).div_const lam).cosh.const_mul (i0 * rs * lam / w)).div_const (sinh (a / lam))
  rw [hder.deriv]
  field_simp

/-- For x > 0, the sheet current falls per unit length by the current passing vertically into the electrode, dI/dx = −w·j(x). -/
theorem sheet_current_obeys_charge_conservation (x a lam w i0 : ℝ) (hx : 0 < x) (ha : 0 < a) (hlam : 0 < lam) (hw : 0 < w) (hi0 : 0 < i0) :
    deriv (fun x ↦ i0 * sinh ((a - x) / lam) / sinh (a / lam)) x = (-w) * i0 / (w * lam) * cosh ((a - x) / lam) / sinh (a / lam) := by
  have hder : HasDerivAt (fun x ↦ i0 * sinh ((a - x) / lam) / sinh (a / lam)) _ x :=
    ((((hasDerivAt_id' _).const_sub a).div_const lam).sinh.const_mul i0).div_const (sinh (a / lam))
  rw [hder.deriv]
  field_simp

/-- At the channel edge, the sheet current equals the whole drain current, I(0) = i0. -/
theorem sheet_current_at_channel_edge_eq_drain_current (a lam i0 : ℝ) (ha : 0 < a) (hlam : 0 < lam) (hi0 : 0 < i0) :
    i0 * sinh ((a - 0) / lam) / sinh (a / lam) = i0 := by
  field_simp
  ring

/-- At the gate edge, the sheet current is zero, I(a) = 0. -/
theorem sheet_current_vanishes_at_gate_edge (a lam i0 : ℝ) (ha : 0 < a) (hlam : 0 < lam) (hi0 : 0 < i0) :
    i0 * sinh ((a - a) / lam) / sinh (a / lam) = 0 := by
  norm_num

/-- With coth(a/lam) replaced by its two short-overlap terms lam/a + a/(3·lam), the expression for contact resistance times width equals rs·lam²/a + rs·a/3, that is r_c/a + rs·a/3. -/
theorem short_overlap_resistance_terms (a lam rs : ℝ) (ha : 0 < a) (hlam : 0 < lam) (hrs : 0 < rs) :
    rs * lam * (lam / a + a / (3 * lam)) = rs * lam ^ 2 / a + rs * a / 3 := by
  field_simp

end CurrentCrowdingUnderTheContactOf
